import Mathlib

/-!
# The exponent η at the dipolar and Heisenberg fixed points of an isotropic ferromagnet

An isotropic ferromagnet with d components, temperature parameter r, quartic interaction u(φ·φ)² and dipolar coupling g is treated to leading order in ε = 4 − d, written ee. The following renormalisation results are premises. At one loop, w = u/(2π²) flows with the logarithmic length scale ℓ as dw/dℓ = εw − Bw²/(1 + r)², where B = 12 − 6λ + 5λ²/2 and λ = g/(1 + r + g). The interacting fixed point is w* = ε/B. At wave number q, the inverse transverse correlation function gains (Cw²/4)q² ln(1/q), where C is an angular average, so the critical exponent η is C(ε/B)²/4. BD and CD = 20/3 are B and C at the dipolar fixed point (λ = 1); BH and CH = 12 are their values at the Heisenberg fixed point (λ = 0). The theorems evaluate this expression for η.
-/

open Real

namespace TheExponentAtTheDipolarAnd

/-- At the dipolar fixed point, with BD = 12 − 6λ + 5λ²/2 at λ = 1 and CD = 20/3, the leading-order expression CD·(ε/BD)²/4 for η equals 20ε²/867. -/
theorem eta_at_dipolar_fixed_point (ee BD CD : ℝ) (hee : 0 < ee) (hne : BD ≠ 0) (eBD : BD = 12 - 6 * 1 + 5 * 1 ^ 2 / 2)
    (eCD : CD = 20 / 3) :
    CD * (ee / BD) ^ 2 / 4 = 20 * ee ^ 2 / 867 := by
  subst eCD eBD
  ring

/-- At the Heisenberg fixed point, with BH = 12 − 6λ + 5λ²/2 at λ = 0 and CH = 12, the leading-order expression CH·(ε/BH)²/4 for η equals ε²/48. -/
theorem eta_at_heisenberg_fixed_point (ee BH CH : ℝ) (hee : 0 < ee) (hne : BH ≠ 0) (eBH : BH = 12 - 6 * 0 + 5 * 0 ^ 2 / 2)
    (eCH : CH = 12) :
    CH * (ee / BH) ^ 2 / 4 = ee ^ 2 / 48 := by
  subst eCH eBH
  ring

end TheExponentAtTheDipolarAnd
